import Mathlib

/-!
# Quantum oscillation and thick-film limit of the grand potential of a free-electron film

A film of thickness l holds free electrons of mass m1 between hard walls at zero temperature, at fixed Fermi energy Es = hb²k²/(2·m1). Here k is the Fermi wavenumber and hb is ħ. Each subband has the two-dimensional density of states gs = m1/(π·hb²), both spins included.

The grand potential per area is Ω = −(gs/2)·Es²·Σ(1 − n²/ν²)², summed over 1 ≤ n ≤ ν. The correct standing-wave condition kₙ·l = πn gives ν = k·l/π. The wrong condition kₙ·l = 2πn keeps only every second state and gives ν = k·l/(2π).

Two results are taken as given. The leading oscillation of Ω is [gs·Es²/(π³ν²)]·Σ sin(2πpν)/p³, summed over p ≥ 1. For a thick film, Ω/l tends to −(4/15)·gs·Es²·ν/l. The theorems evaluate the oscillation's prefactor and this limit for both choices of ν, with k, l, m1 and hb positive.
-/

open Real

namespace QuantumOscillationAndThickFilmLimit

/-- The two-dimensional density of states times the Fermi energy equals k²/(2π). -/
theorem density_of_states_mul_fermi_energy (k m1 hb Es gs : ℝ) (hk : 0 < k) (hm1 : 0 < m1) (hhb : 0 < hb)
    (eEs : Es = hb ^ 2 * k ^ 2 / (2 * m1)) (egs : gs = m1 / (π * hb ^ 2)) :
    gs * Es = k ^ 2 / (2 * π) := by
  subst egs eEs
  field_simp

/-- With the wrong choice ν = k·l/(2π), the oscillation prefactor gs·Es²/(π³ν²) equals 2·Es/(π²l²). -/
theorem oscillation_prefactor_with_wrong_quantization (k l m1 hb Es gs : ℝ) (hk : 0 < k) (hl : 0 < l) (hm1 : 0 < m1) (hhb : 0 < hb)
    (eEs : Es = hb ^ 2 * k ^ 2 / (2 * m1)) (egs : gs = m1 / (π * hb ^ 2)) :
    gs * Es ^ 2 / (π ^ 3 * (k * l / (2 * π)) ^ 2) = 2 * Es / (π ^ 2 * l ^ 2) := by
  subst egs eEs
  field_simp

/-- With the wrong choice ν/l = k/(2π), the thick-film expression −(4/15)·gs·Es²·ν/l equals −k³·Es/(15π²), half the grand potential per volume of the bulk electron gas. -/
theorem thick_film_value_with_wrong_quantization (k m1 hb Es gs : ℝ) (hk : 0 < k) (hm1 : 0 < m1) (hhb : 0 < hb)
    (eEs : Es = hb ^ 2 * k ^ 2 / (2 * m1)) (egs : gs = m1 / (π * hb ^ 2)) :
    (-(4 / 15)) * gs * Es ^ 2 * k / (2 * π) = (-k ^ 3) * Es / (15 * π ^ 2) := by
  subst egs eEs
  field_simp
  ring

/-- With the correct choice ν = k·l/π, the oscillation prefactor gs·Es²/(π³ν²) equals Es/(2π²l²). -/
theorem oscillation_prefactor_with_correct_quantization (k l m1 hb Es gs : ℝ) (hk : 0 < k) (hl : 0 < l) (hm1 : 0 < m1) (hhb : 0 < hb)
    (eEs : Es = hb ^ 2 * k ^ 2 / (2 * m1)) (egs : gs = m1 / (π * hb ^ 2)) :
    gs * Es ^ 2 / (π ^ 3 * (k * l / π) ^ 2) = Es / (2 * π ^ 2 * l ^ 2) := by
  subst egs eEs
  field_simp

/-- With the correct choice ν/l = k/π, the thick-film expression −(4/15)·gs·Es²·ν/l equals −2k³·Es/(15π²), the grand potential per volume of the bulk electron gas. -/
theorem thick_film_value_with_correct_quantization (k m1 hb Es gs : ℝ) (hk : 0 < k) (hm1 : 0 < m1) (hhb : 0 < hb)
    (eEs : Es = hb ^ 2 * k ^ 2 / (2 * m1)) (egs : gs = m1 / (π * hb ^ 2)) :
    (-(4 / 15)) * gs * Es ^ 2 * k / π = (-2) * k ^ 3 * Es / (15 * π ^ 2) := by
  subst egs eEs
  field_simp
  ring

end QuantumOscillationAndThickFilmLimit
